import Mathlib

/-!
# Tellurium memory in GaAs growth: decay length and turn-on profile

Tellurium on a planar, growing GaAs surface forms a reservoir that is depleted by burial and desorption. Desorbed Te does not return, and buried Te stays in place. The surface advances at the constant growth rate r. Growing a thickness dz buries the fraction dz/ls of the reservoir, where ls is the constant incorporation length. Desorption is first order with rate constant kd. After the Te source is closed, the Te concentration in the solid falls exponentially with grown thickness, with decay length lam = ls·r/(r + kd·ls).

For turn-on, the source supplies js Te atoms per area and time, z is the thickness grown since the source was opened on a Te-free surface, and non is the Te concentration in the solid (atoms per volume) at z. The quantities r, ls, kd, js and z are positive.
-/

open Real

namespace TelluriumMemoryInGaasGrowthDecay

/-- The inverse decay length is the sum of a burial term and a desorption term: 1/lam = 1/ls + kd/r. -/
theorem inverse_decay_length_eq_burial_plus_desorption (r ls kd lam : ℝ) (hr : 0 < r) (hls : 0 < ls) (hkd : 0 < kd)
    (elam : lam = ls * r / (r + kd * ls)) :
    1 / lam = 1 / ls + kd / r := by
  subst elam
  field_simp

/-- At fixed ls and kd, the derivative of the decay length with respect to the growth rate r equals kd·lam²/r². -/
theorem deriv_decay_length_wrt_growth_rate (r ls kd lam : ℝ) (hr : 0 < r) (hls : 0 < ls) (hkd : 0 < kd)
    (elam : lam = ls * r / (r + kd * ls)) :
    deriv (fun r ↦ ls * r / (r + kd * ls)) r = kd * lam ^ 2 / r ^ 2 := by
  subst elam
  have hder : HasDerivAt (fun r ↦ ls * r / (r + kd * ls)) _ r :=
    ((hasDerivAt_id' _).const_mul ls).fun_div ((hasDerivAt_id' _).add_const (kd * ls)) (by positivity)
  rw [hder.deriv]
  field_simp
  ring

/-- The turn-on profile non = js/(r + kd·ls)·(1 − exp(−z/lam)) satisfies the balance equation d(non)/dz = js/(r·ls) − non/lam. -/
theorem turn_on_profile_satisfies_balance_equation (r ls kd z js lam non : ℝ) (hr : 0 < r) (hls : 0 < ls) (hkd : 0 < kd) (hz : 0 < z)
    (hjs : 0 < js) (elam : lam = ls * r / (r + kd * ls))
    (enon : non = js / (r + kd * ls) * (1 - exp ((-z) / lam))) :
    deriv (fun z ↦ js / (r + kd * ls) * (1 - exp ((-z) / (ls * r / (r + kd * ls))))) z = js / (r * ls) - non / lam := by
  subst enon elam
  have hder : HasDerivAt (fun z ↦ js / (r + kd * ls) * (1 - exp ((-z) / (ls * r / (r + kd * ls))))) _ z :=
    (((hasDerivAt_id' _).fun_neg.div_const (ls * r / (r + kd * ls))).exp.const_sub 1).const_mul (js / (r + kd * ls))
  rw [hder.deriv]
  field_simp
  ring

end TelluriumMemoryInGaasGrowthDecay
